import Mathlib

/-!
# Faraday's law for tin plating and the cost of misplacing the current efficiency

A flat, pure tin cap of density rs grows from zero thickness on a fixed area As at constant, uniform current density js. Tin has molar mass Ms and takes ns electrons per atom; Fs is the Faraday constant. The current efficiency, written et (ep when differentiating with respect to it), is the constant fraction of the current that deposits tin. The remaining share x = 1 − et makes hydrogen. All variables are taken positive.

Faraday's growth law is the premise: after time ts the thickness is et·Ms·js·ts/(ns·Fs·rs). For a target thickness hs, dividing the charge the tin needs by the efficiency gives the correct plating time ns·Fs·rs·hs/(et·Ms·js). Multiplying by the efficiency instead is a mistake, which gives the wrong time et·ns·Fs·rs·hs/(Ms·js) and the wrong growth law Ms·js·ts/(et·ns·Fs·rs).
-/

open Real

namespace FaradaySLawForTinPlating

/-- Substituting the wrong plating time into the wrong growth law returns the target thickness hs. -/
theorem wrong_time_in_wrong_law_returns_target (Ms js ns Fs rs hs et : ℝ) (hMs : 0 < Ms) (hjs : 0 < js) (hns : 0 < ns) (hFs : 0 < Fs)
    (hrs : 0 < rs) (hhs : 0 < hs) (het : 0 < et) :
    Ms * js * (et * ns * Fs * rs * hs / (Ms * js)) / (et * ns * Fs * rs) = hs := by
  field_simp

/-- The growth rate from Faraday's law, converted to a current by the factor rs·As·ns·Fs/Ms, equals the fraction et of the total current js·As. -/
theorem growth_rate_matches_tin_current (Ms js ts ns Fs rs As et : ℝ) (hMs : 0 < Ms) (hjs : 0 < js) (hts : 0 < ts) (hns : 0 < ns)
    (hFs : 0 < Fs) (hrs : 0 < rs) (hAs : 0 < As) (het : 0 < et) :
    deriv (fun ts ↦ et * Ms * js * ts / (ns * Fs * rs)) ts * rs * As * ns * Fs / Ms = et * js * As := by
  have hder : HasDerivAt (fun ts ↦ et * Ms * js * ts / (ns * Fs * rs)) _ ts :=
    ((hasDerivAt_id' _).const_mul (et * Ms * js)).div_const (ns * Fs * rs)
  rw [hder.deriv]
  field_simp

/-- Faraday's growth law, evaluated at the correct plating time, gives the target thickness hs. -/
theorem correct_time_gives_target_thickness (Ms js ns Fs rs hs et : ℝ) (hMs : 0 < Ms) (hjs : 0 < js) (hns : 0 < ns) (hFs : 0 < Fs)
    (hrs : 0 < rs) (hhs : 0 < hs) (het : 0 < et) :
    et * Ms * js * (ns * Fs * rs * hs / (et * Ms * js)) / (ns * Fs * rs) = hs := by
  field_simp

/-- The derivative of the correct plating time with respect to the current efficiency ep is −ns·Fs·rs·hs/(ep²·Ms·js). -/
theorem derivative_of_plating_time_wrt_efficiency (Ms js ns Fs rs hs ep : ℝ) (hMs : 0 < Ms) (hjs : 0 < js) (hns : 0 < ns) (hFs : 0 < Fs)
    (hrs : 0 < rs) (hhs : 0 < hs) (hep : 0 < ep) :
    deriv (fun ep ↦ ns * Fs * rs * hs / (ep * Ms * js)) ep = (-ns) * Fs * rs * hs / (ep ^ 2 * Ms * js) := by
  have hder : HasDerivAt (fun ep ↦ ns * Fs * rs * hs / (ep * Ms * js)) _ ep :=
    (hasDerivAt_const _ (ns * Fs * rs * hs)).fun_div (((hasDerivAt_id' _).mul_const Ms).mul_const js) (by positivity)
  rw [hder.deriv]
  field_simp
  ring

/-- Faraday's growth law, evaluated at the wrong plating time, gives the thickness et²·hs. -/
theorem wrong_time_gives_efficiency_squared_times_target (Ms js ns Fs rs hs et : ℝ) (hMs : 0 < Ms) (hjs : 0 < js) (hns : 0 < ns) (hFs : 0 < Fs)
    (hrs : 0 < rs) (hhs : 0 < hs) (het : 0 < et) :
    et * Ms * js * (et * ns * Fs * rs * hs / (Ms * js)) / (ns * Fs * rs) = et ^ 2 * hs := by
  field_simp

/-- With x the share of the current lost to hydrogen, the expression 1 − (1 − x)² for the relative thickness shortfall after the wrong time equals 2x − x². -/
theorem relative_shortfall_in_terms_of_lost_share (x : ℝ) (hx : 0 < x) :
    1 - (1 - x) ^ 2 = 2 * x - x ^ 2 := by
  ring

end FaradaySLawForTinPlating
